import Mathlib

/-!
# Composition of three linear wedges of Hf, Zr and Si on a triangle

Hf (1), Zr (2) and Si (3) are deposited on an equilateral triangle of side L and height Hs. The atomic areal density of each element rises linearly from zero on one side to its peak at the opposite corner. The peak corners of Hf, Zr and Si are (0, 0), (L, 0) and (L/2, Hs), and a point has the coordinates x and y.

For equal peaks, f1, f2 and f3 are the atomic fractions among the three elements, each equal to the distance from the element's zero side divided by Hs.

For peaks of any positive size, p1, p2 and p3 are the peak atomic areal densities, and k1, k2 and k3 are the target atomic proportions, which need not add up to 1. Q is the sum of the ratios kᵢ/pᵢ. D1, D2 and D3 are the distances from the zero sides divided by the height, set to Dᵢ = (kᵢ/pᵢ)/Q.
-/

open Real

namespace CompositionOfThreeLinearWedgesOf

/-- For wedges of equal peak, the three atomic fractions, given by the relative distances from the zero sides, add up to 1. -/
theorem equal_peak_fractions_sum_to_one (x y L Hs f1 f2 f3 : ℝ) (hx : 0 < x) (hy : 0 < y) (hL : 0 < L) (eHs : Hs = √3 * L / 2)
    (ef1 : f1 = (√3 * (L - x) - y) / (2 * Hs)) (ef2 : f2 = (√3 * x - y) / (2 * Hs))
    (ef3 : f3 = y / Hs) :
    f1 + f2 + f3 = 1 := by
  subst ef3 ef2 ef1 eHs
  field_simp
  ring

/-- For wedges of equal peak, the x coordinate of a point equals L times the sum of the Zr fraction and half the Si fraction. -/
theorem x_coordinate_from_zr_and_si_fractions (x y L Hs f2 f3 : ℝ) (hx : 0 < x) (hy : 0 < y) (hL : 0 < L) (eHs : Hs = √3 * L / 2)
    (ef2 : f2 = (√3 * x - y) / (2 * Hs)) (ef3 : f3 = y / Hs) :
    L * (f2 + f3 / 2) = x := by
  subst ef3 ef2 eHs
  field_simp
  ring

/-- At the relative distances D1, D2 and D3, wedges with the peaks p1, p2 and p3 give the target atomic fraction of Hf, k1/(k1 + k2 + k3). -/
theorem hf_fraction_at_target_position_for_any_peaks (p1 p2 p3 k1 k2 k3 Q D1 D2 D3 : ℝ) (hp1 : 0 < p1) (hp2 : 0 < p2) (hp3 : 0 < p3)
    (hk1 : 0 < k1) (hk2 : 0 < k2) (hk3 : 0 < k3) (eQ : Q = k1 / p1 + k2 / p2 + k3 / p3)
    (eD1 : D1 = k1 / p1 / Q) (eD2 : D2 = k2 / p2 / Q) (eD3 : D3 = k3 / p3 / Q) :
    p1 * D1 / (p1 * D1 + p2 * D2 + p3 * D3) = k1 / (k1 + k2 + k3) := by
  subst eD3 eD2 eD1 eQ
  field_simp

end CompositionOfThreeLinearWedgesOf
